import Mathlib

/-!
# Shift of the variational transition-state bottleneck near a parabolic saddle

Let s be the distance along a reaction's minimum-energy path, zero at the saddle and positive toward products. The potential is V = V₀ − f·s²/2. Motion along s is classical, without tunnelling, and bet is β = 1/(k_BT). A dividing surface at s gives a rate constant k(s) ∝ Q(s)·exp(−βV), where Q is the transverse partition function with energies counted from V(s). To second order, ln Q = ln Q₀ + a·s + b·s²/2, so ln[k(s)/k(0)] = a·s + b·s²/2 + β·f·s²/2. Canonical variational transition-state theory places the bottleneck at the minimum of k(s); for K = f + b/β > 0 this is s* = −a/(βK). For one harmonic transverse mode, Q = 1/(2 sinh βE), with zero-point energy E(s) = ez + gz·s + cz·s²/2: ez, gz and cz are its value and its first and second s-derivatives at the saddle.
-/

open Real

namespace ShiftOfTheVariationalTransitionState

/-- For positive a, b, f and β, the second-order expression for ln[k(s)/k(0)], evaluated at s* = −a/(βK) with K = f + b/β, equals −a²/(2βK). -/
theorem log_rate_ratio_at_shifted_bottleneck (a b f bet : ℝ) (ha : 0 < a) (hb : 0 < b) (hf : 0 < f) (hbet : 0 < bet) :
    a * ((-a) / (bet * (f + b / bet))) + b * ((-a) / (bet * (f + b / bet))) ^ 2 / 2 + bet * f * ((-a) / (bet * (f + b / bet))) ^ 2 / 2 = (-a ^ 2) / (2 * bet * (f + b / bet)) := by
  field_simp
  ring

/-- For one harmonic transverse mode with positive β, ez, gz and cz, the derivative of ln Q with respect to s at the saddle is −β·gz·coth(β·ez). -/
theorem slope_of_log_harmonic_partition_function_at_saddle (bet ez gz cz : ℝ) (hbet : 0 < bet) (hez : 0 < ez) (hgz : 0 < gz) (hcz : 0 < cz) :
    deriv (fun s ↦ -log (2 * sinh (bet * (ez + gz * s + cz * s ^ 2 / 2)))) 0 = (-bet) * gz / tanh (bet * ez) := by
  have hder : HasDerivAt (fun s ↦ -log (2 * sinh (bet * (ez + gz * s + cz * s ^ 2 / 2)))) _ 0 :=
    (((((((hasDerivAt_id' _).const_mul gz).const_add ez).fun_add ((((hasDerivAt_id' _).fun_pow 2).const_mul cz).div_const 2)).const_mul bet).sinh.const_mul 2).log (by positivity)).fun_neg
  rw [hder.deriv]
  simp only [Real.sinh_eq, Real.cosh_eq, Real.tanh_eq_sinh_div_cosh]
  field_simp
  ring

end ShiftOfTheVariationalTransitionState
